import Mathlib

/-!
# Kleinman–Bylander projector: three-point identities and a Laguerre overlap step

In one angular-momentum channel, the Kleinman–Bylander construction replaces δV = V_l − V_loc, the semilocal minus the local potential, by the rank-one operator V_KB = δV|φ⟩⟨φ|δV / ⟨φ|δV|φ⟩, where φ is the reference state. Here radial integrals are replaced by sums over three points. At these points, d1, d2, d3 are the values of δV (integration weights included), taken positive; f1, f2, f3 are the values of φ, taken positive; and y1, y2, y3 are the values of an arbitrary real radial function ψ. The sums Bq = Σ dᵢfᵢyᵢ, Dq = Σ dᵢfᵢ² and Wq = Σ dᵢyᵢ² stand for ⟨φ|δV|ψ⟩, ⟨φ|δV|φ⟩ and ⟨ψ|δV|ψ⟩, so Bq²/Dq stands for ⟨ψ|V_KB|ψ⟩. The unindexed y and z are the variables of two Laguerre generating functions, used for the matrix of a Gaussian well in a radial oscillator basis.
-/

open Real

namespace KleinmanBylanderProjectorThreePointIdentities

/-- On three points, the Cauchy–Schwarz gap ⟨φ|δV|φ⟩⟨ψ|δV|ψ⟩ − ⟨φ|δV|ψ⟩² equals the sum of dᵢdⱼ(fᵢyⱼ − fⱼyᵢ)² over the pairs i < j. -/
theorem cauchy_schwarz_gap_eq_weighted_sum_of_squares (d1 d2 d3 f1 f2 f3 y1 y2 y3 Bq Dq Wq : ℝ) (hd1 : 0 < d1) (hd2 : 0 < d2) (hd3 : 0 < d3)
    (hf1 : 0 < f1) (hf2 : 0 < f2) (hf3 : 0 < f3)
    (eBq : Bq = d1 * f1 * y1 + d2 * f2 * y2 + d3 * f3 * y3)
    (eDq : Dq = d1 * f1 ^ 2 + d2 * f2 ^ 2 + d3 * f3 ^ 2)
    (eWq : Wq = d1 * y1 ^ 2 + d2 * y2 ^ 2 + d3 * y3 ^ 2) :
    Dq * Wq - Bq ^ 2 = d1 * d2 * (f1 * y2 - f2 * y1) ^ 2 + d1 * d3 * (f1 * y3 - f3 * y1) ^ 2 + d2 * d3 * (f2 * y3 - f3 * y2) ^ 2 := by
  subst eWq eDq eBq
  ring

/-- On three points, the part ⟨ψ|δV|ψ⟩ − ⟨ψ|V_KB|ψ⟩ omitted by the separable form equals the δV-weighted sum of the squares of ψ − cφ, where c = Bq/Dq. -/
theorem separable_remainder_eq_weighted_squared_departure (d1 d2 d3 f1 f2 f3 y1 y2 y3 Bq Dq Wq : ℝ) (hd1 : 0 < d1) (hd2 : 0 < d2) (hd3 : 0 < d3)
    (hf1 : 0 < f1) (hf2 : 0 < f2) (hf3 : 0 < f3)
    (eBq : Bq = d1 * f1 * y1 + d2 * f2 * y2 + d3 * f3 * y3)
    (eDq : Dq = d1 * f1 ^ 2 + d2 * f2 ^ 2 + d3 * f3 ^ 2)
    (eWq : Wq = d1 * y1 ^ 2 + d2 * y2 ^ 2 + d3 * y3 ^ 2) :
    Wq - Bq ^ 2 / Dq = d1 * (y1 - Bq * f1 / Dq) ^ 2 + d2 * (y2 - Bq * f2 / Dq) ^ 2 + d3 * (y3 - Bq * f3 / Dq) ^ 2 := by
  subst eWq eDq eBq
  field_simp
  ring

/-- For positive y and z different from 1, the decay rate 2 + y/(1 − y) + z/(1 − z) in the integral of two Laguerre generating functions, multiplied by (1 − y)(1 − z), equals 2 − y − z. -/
theorem laguerre_generating_factors_product_eq_two_sub_y_sub_z (y z : ℝ) (hy : 0 < y) (hz : 0 < z) (hne : 1 - y ≠ 0) (hne1 : 1 - z ≠ 0) :
    (1 - y) * (1 - z) * (2 + y / (1 - y) + z / (1 - z)) = 2 - y - z := by
  field_simp
  ring

end KleinmanBylanderProjectorThreePointIdentities
